import Mathlib

/-!
# Elastic energy of a coherent SiGe layer on silicon and its contribution to the chemical potentials

A uniform, linearly elastic cubic Si₁₋ₓGeₓ layer is coherent with a thick Si(001) substrate. Its relaxed lattice parameter is a_Si(1 + e₀x), so to first order both in-plane strains are −e₀x. Shears and normal stress vanish. The stiffnesses c1 = C₁₁ and c2 = C₁₂ and the molar volume V are independent of x. The symbol s is the common in-plane strain, with normal strain −2·c2·s/c1. The theorems take all variables positive; the layer itself is compressed, but its energy is even in s.

With biaxial modulus M = c1 + c2 − 2·c2²/c1, the elastic energy per mole of atoms is g0·x², where g0 = V·M·e₀². The layer contains a moles of germanium and b moles of silicon, so x = a/(a + b) and its total elastic energy is g0·a²/(a + b).
-/

open Real

namespace ElasticEnergyOfACoherentSige

/-- With both in-plane strains equal to s and normal strain −2·c2·s/c1, the elastic energy density of the cubic layer equals (c1 + c2 − 2·c2²/c1)·s², the biaxial modulus times the squared in-plane strain. -/
theorem elastic_energy_density_eq_biaxial_modulus_mul_strain_sq (c1 c2 s : ℝ) (hc1 : 0 < c1) (hc2 : 0 < c2) (hs : 0 < s) :
    c1 * (2 * s ^ 2 + ((-2) * c2 * s / c1) ^ 2) / 2 + c2 * (s ^ 2 + 2 * s * ((-2) * c2 * s / c1)) = (c1 + c2 - 2 * c2 ^ 2 / c1) * s ^ 2 := by
  field_simp
  ring

/-- The biaxial modulus c1 + c2 − 2·c2²/c1 equals (c1 − c2)(c1 + 2·c2)/c1. -/
theorem biaxial_modulus_factorization (c1 c2 : ℝ) (hc1 : 0 < c1) (hc2 : 0 < c2) :
    c1 + c2 - 2 * c2 ^ 2 / c1 = (c1 - c2) * (c1 + 2 * c2) / c1 := by
  field_simp
  ring

/-- The derivative of the layer's elastic energy with respect to the amount of germanium a, at fixed amount of silicon b, is g0·(2x − x²), where x = a/(a + b). -/
theorem elastic_chemical_potential_of_germanium (a b g0 : ℝ) (ha : 0 < a) (hb : 0 < b) (hg0 : 0 < g0) :
    deriv (fun a ↦ g0 * a ^ 2 / (a + b)) a = g0 * (2 * a / (a + b) - (a / (a + b)) ^ 2) := by
  have hder : HasDerivAt (fun a ↦ g0 * a ^ 2 / (a + b)) _ a :=
    (((hasDerivAt_id' _).fun_pow 2).const_mul g0).fun_div ((hasDerivAt_id' _).add_const b) (by positivity)
  rw [hder.deriv]
  field_simp
  ring

/-- The derivative of the layer's elastic energy with respect to the amount of silicon b, at fixed amount of germanium a, is −g0·x², where x = a/(a + b). -/
theorem elastic_chemical_potential_of_silicon (a b g0 : ℝ) (ha : 0 < a) (hb : 0 < b) (hg0 : 0 < g0) :
    deriv (fun b ↦ g0 * a ^ 2 / (a + b)) b = (-g0) * (a / (a + b)) ^ 2 := by
  have hder : HasDerivAt (fun b ↦ g0 * a ^ 2 / (a + b)) _ b :=
    (hasDerivAt_const _ (g0 * a ^ 2)).fun_div ((hasDerivAt_id' _).const_add a) (by positivity)
  rw [hder.deriv]
  field_simp
  ring

end ElasticEnergyOfACoherentSige
